import Mathlib

/-!
# Charging steps and zero-temperature currents of a single-electron transistor

A metal island is joined to a left and a right electrode by tunnel junctions of equal capacitance, and to a gate by a capacitor. C_Σ is the island's total capacitance, n its number of excess electrons, and ng the gate charge divided by the elementary charge ee. The junction resistances are ra (left) and rb (right), with r = rb/ra, and vv is the bias voltage between the electrodes.

The currents are stationary ones at zero temperature and ng = 1/2, with orthodox tunnelling rates for normal metals. Electrons enter through the left junction and leave through the right one. Two charge states take part for 0 < vv ≤ 2ee/C_Σ, with entry rate vv/(2·ee·ra) and exit rate vv/(2·ee·rb). Four take part at vv = 3ee/C_Σ.
-/

open Real

namespace ChargingStepsAndZeroTemperatureCurrents

/-- The charging energy (n − ng)²/2, in units of ee²/C_Σ, changes by n + 1/2 − ng when the number of excess electrons goes from n to n + 1. -/
theorem charging_energy_step (n ng : ℝ) :
    ((n + 1 - ng) ^ 2 - (n - ng) ^ 2) / 2 = n + 1 / 2 - ng := by
  ring

/-- With the entry and exit rates at ng = 1/2, the two-state current, ee times the product of the rates over their sum, equals the bias voltage divided by twice the total junction resistance. -/
theorem two_state_current_at_degeneracy (vv ra rb ee : ℝ) (hvv : 0 < vv) (hra : 0 < ra) (hrb : 0 < rb) (hee : 0 < ee) :
    ee * (vv / (2 * ee * ra)) * (vv / (2 * ee * rb)) / (vv / (2 * ee * ra) + vv / (2 * ee * rb)) = vv / (2 * (ra + rb)) := by
  field_simp
  ring

/-- The four-state current in units of ee/(ra·C_Σ), written as a ratio of polynomials in the resistance ratio r, equals a form whose denominator contains the factors 1 + r and 1 + 4r + r². -/
theorem four_state_current_factored (r : ℝ) (hr : 0 < r) :
    (5 / 2 + 15 * r / 2 + 5 * r ^ 2 / 2) / (1 + 5 * r + 5 * r ^ 2 + r ^ 3) = 5 * (1 + 3 * r + r ^ 2) / (2 * (1 + r) * (1 + 4 * r + r ^ 2)) := by
  field_simp
  ring

/-- The factor (1 + 3r + r²)/(1 + 4r + r²) in the four-state current equals 1 − 1/(4 + r + 1/r) for every positive resistance ratio r. -/
theorem four_state_resistance_factor_eq (r : ℝ) (hr : 0 < r) :
    (1 + 3 * r + r ^ 2) / (1 + 4 * r + r ^ 2) = 1 - 1 / (4 + r + 1 / r) := by
  field_simp
  ring

end ChargingStepsAndZeroTemperatureCurrents
